import Mathlib

/-!
# Phonon-assisted tunnelling from a deep trap

An electron leaves a deep trap in a uniform field F. Phonons lift it to a depth ε below the band edge at the trap, with a Boltzmann-distributed supply of attempts, and it tunnels out with the WKB probability P (unit prefactor). The trap exerts no Coulomb potential on the emitted electron.

The trap depth below the band edge is u, and b = 1/(kT). The coefficient cc = (qħF)²/(24m) contains the elementary charge q and the effective mass m. With f² = cc·b³ and s = √(ε/(3f²kT)), the Boltzmann gain ε/(kT) plus ln P equals f²(3s² − 2s³). The variable t is s − 1. For a strong field and a sufficiently deep trap, the exponent of the emission rate is −b·u + cc·b³.
-/

open Real

namespace PhononAssistedTunnellingFromADeep

/-- The Boltzmann gain plus ln P, divided by f², is 3s² − 2s³. With s = 1 + t it becomes 1 − 3t² − 2t³. -/
theorem gain_plus_log_tunnelling_probability_about_s_eq_one (t : ℝ) :
    3 * (1 + t) ^ 2 - 2 * (1 + t) ^ 3 = 1 - 3 * t ^ 2 - 2 * t ^ 3 := by
  ring

/-- The activation energy, taken as minus the derivative of the rate exponent −b·u + cc·b³ with respect to b = 1/(kT) at fixed u and cc, is the trap depth u minus 3·cc·b³/b, which is 3f²kT. -/
theorem activation_energy_eq_trap_depth_sub_field_term (u b cc : ℝ) (hu : 0 < u) (hb : 0 < b) (hcc : 0 < cc) :
    -deriv (fun b ↦ (-b) * u + cc * b ^ 3) b = u - 3 * (cc * b ^ 3) / b := by
  have hder : HasDerivAt (fun b ↦ (-b) * u + cc * b ^ 3) _ b :=
    ((hasDerivAt_id' _).fun_neg.mul_const u).fun_add (((hasDerivAt_id' _).fun_pow 3).const_mul cc)
  rw [hder.deriv]
  field_simp
  ring

end PhononAssistedTunnellingFromADeep
